import Mathlib

/-!
# Running couplings in weakly coupled spin-1/2 Heisenberg chains

Parallel spin-1/2 Heisenberg chains with cutoff energy W are coupled by a weak interchain exchange J⊥. Under renormalization the cutoff is lowered to W·exp(−el), so el is the logarithmic scale parameter. Each chain has a marginally irrelevant coupling λ < 0 between its left- and right-moving spin currents. Write g = 2π|λ|, with initial value g0 > 0 at el = 0. The dimensionless interchain exchange J̃ starts from J⊥/W.

The premises are the lowest-order flow equations dg/d(el) = −g² and dJ̃/d(el) = (1 + g/2)·J̃. The theorems verify, for el > 0, that they are solved by g = g0/(1 + g0·el) and by the growth factor J̃/(J⊥/W) = exp(el)·√(1 + g0·el). All derivatives are taken with respect to el.
-/

open Real

namespace RunningCouplingsInWeaklyCoupledSpin

/-- For g0 > 0 and el > 0, the running marginal coupling g = g0/(1 + g0·el) satisfies dg/d(el) = −g². -/
theorem marginal_coupling_solves_flow_equation (el g0 : ℝ) (hel : 0 < el) (hg0 : 0 < g0) :
    deriv (fun el ↦ g0 / (1 + g0 * el)) el = -(g0 / (1 + g0 * el)) ^ 2 := by
  have hder : HasDerivAt (fun el ↦ g0 / (1 + g0 * el)) _ el :=
    (hasDerivAt_const _ g0).fun_div (((hasDerivAt_id' _).const_mul g0).const_add 1) (by positivity)
  rw [hder.deriv]
  field_simp
  ring

/-- For g0 > 0 and el > 0, the derivative with respect to el of the interchain exchange's growth factor exp(el)·√(1 + g0·el) equals (1 + g/2) times that factor, where g = g0/(1 + g0·el). -/
theorem interchain_exchange_growth_factor_solves_flow_equation (el g0 : ℝ) (hel : 0 < el) (hg0 : 0 < g0) :
    deriv (fun el ↦ exp el * √(1 + g0 * el)) el = (1 + g0 / (2 * (1 + g0 * el))) * exp el * √(1 + g0 * el) := by
  have hder : HasDerivAt (fun el ↦ exp el * √(1 + g0 * el)) _ el :=
    (hasDerivAt_id' _).exp.fun_mul ((((hasDerivAt_id' _).const_mul g0).const_add 1).sqrt (by positivity))
  rw [hder.deriv]
  grind

end RunningCouplingsInWeaklyCoupledSpin
